import Mathlib

/-!
# Rotating Morse oscillator in the Pekeris approximation

A diatomic molecule vibrates nonrelativistically in the Morse potential Ds(1 − y)², with well depth Ds, y = exp(−a(r − rₑ)), range parameter a, internuclear distance r and equilibrium bond length rₑ. Put As = a·rₑ. Rotation with quantum number J adds gs(rₑ/r)², where gs = Bs·J(J+1) and Bs is the equilibrium rotational constant, an energy. The Pekeris model lets r range over the real line and replaces (rₑ/r)² = 1/(1 − ln y/As)² by its second-order Taylor polynomial about y = 1, written k0 + k1·y + k2·y². The effective potential becomes Ds + gs·k0 − Py + Qy², with P = 2Ds − gs·k1 and Q = Ds + gs·k2 assumed positive. Its levels, taken as given, are Ds + gs·k0 − es(P/(2√(es·Q)) − nu)². Here nu = n + ½ for vibrational quantum number n, es = As²·Bs is the anharmonicity constant ωₑxₑ, and ws = 2√(es·Ds) is the harmonic vibrational energy ωₑ.
-/

open Real

namespace RotatingMorseOscillatorInThePekeris

/-- At the equilibrium bond length, y = 1, the centrifugal factor (rₑ/r)² equals k0 + k1 + k2, the value of the Pekeris polynomial there. -/
theorem pekeris_polynomial_matches_value_at_equilibrium (As k0 k1 k2 : ℝ) (hAs : 0 < As) (hne : (1 - log 1 / As) ^ 2 ≠ 0)
    (ek0 : k0 = 1 - 3 / As + 3 / As ^ 2) (ek1 : k1 = 4 / As - 6 / As ^ 2)
    (ek2 : k2 = (-1) / As + 3 / As ^ 2) :
    1 / (1 - log 1 / As) ^ 2 = k0 + k1 + k2 := by
  subst ek2 ek1 ek0
  simp
  ring

/-- At y = 1, the derivative of the centrifugal factor (rₑ/r)² with respect to y equals k1 + 2·k2, the slope of the Pekeris polynomial there. -/
theorem pekeris_polynomial_matches_slope_at_equilibrium (As k1 k2 : ℝ) (hAs : 0 < As) (hne : (1 - log 1 / As) ^ 2 ≠ 0)
    (ek1 : k1 = 4 / As - 6 / As ^ 2) (ek2 : k2 = (-1) / As + 3 / As ^ 2) :
    deriv (fun y ↦ 1 / (1 - log y / As) ^ 2) 1 = k1 + 2 * k2 := by
  subst ek2 ek1
  have hder : HasDerivAt (fun y ↦ 1 / (1 - log y / As) ^ 2) _ 1 :=
    (hasDerivAt_const _ 1).fun_div (((((hasDerivAt_id' _).log (by positivity)).div_const As).const_sub 1).fun_pow 2) (by positivity)
  rw [hder.deriv]
  simp
  ring

/-- The coefficients of y and y² in the Pekeris polynomial add up to 3/As − 3/As². -/
theorem sum_of_linear_and_quadratic_pekeris_coefficients (As k1 k2 : ℝ) (hAs : 0 < As) (ek1 : k1 = 4 / As - 6 / As ^ 2)
    (ek2 : k2 = (-1) / As + 3 / As ^ 2) :
    k1 + k2 = 3 / As - 3 / As ^ 2 := by
  subst ek2 ek1
  ring

/-- Without rotation (gs = 0), the Pekeris level formula reduces to the Morse vibrational energy ws·nu − es·nu². -/
theorem pekeris_levels_without_rotation_eq_morse_levels (As Bs Ds nu es ws : ℝ) (hAs : 0 < As) (hBs : 0 < Bs) (hDs : 0 < Ds) (hnu : 0 < nu)
    (hne : 2 * √(As ^ 2 * Bs * (Ds + 0 * ((-1) / As + 3 / As ^ 2))) ≠ 0)
    (ees : es = As ^ 2 * Bs) (ews : ws = 2 * √(es * Ds)) :
    Ds + 0 * (1 - 3 / As + 3 / As ^ 2) - As ^ 2 * Bs * ((2 * Ds - 0 * (4 / As - 6 / As ^ 2)) / (2 * √(As ^ 2 * Bs * (Ds + 0 * ((-1) / As + 3 / As ^ 2)))) - nu) ^ 2 = ws * nu - es * nu ^ 2 := by
  subst ews ees
  grind

end RotatingMorseOscillatorInThePekeris
